import Mathlib

/-!
# Temperature window for removing nickel oxide as Ni(hfac)₂

In thermal atomic layer etching of nickel, a hexafluoroacetylacetone dose of duration t removes NiO as Ni(hfac)₂ at constant temperature T and pressure. Removal is first order in the remaining oxide fraction, with rate constant kk; u is the time since the dose began. Adsorbed ligand decomposes independently at a constant rate k_d per site. Both rates follow Arrhenius laws: removal with barrier Ea and prefactor ν_e, decomposition with barrier Eb and prefactor ν_d; kb is Boltzmann's constant.

A dose is acceptable if the remaining oxide fraction and the mean number of decomposition events per site, k_d·t, are both at most ε, where 0 < ε < 1. Define La = ln(ν_e·t/ln(1/ε)) and Lb = ln(ν_d·t/ε). When both are positive, removal sets the lower temperature bound T_lo = Ea/(kb·La), and decomposition sets the upper bound T_hi = Eb/(kb·Lb).
-/

open Real

namespace TemperatureWindowForRemovingNickelOxide

/-- For a positive rate constant kk and at any time u > 0, the oxide fraction θ(u) = exp(−kk·u) satisfies the first-order rate law dθ/du = −kk·θ. -/
theorem oxide_fraction_satisfies_first_order_rate_law (kk u : ℝ) (hkk : 0 < kk) (hu : 0 < u) :
    deriv (fun u ↦ exp ((-kk) * u)) u = (-kk) * exp ((-kk) * u) := by
  have hder : HasDerivAt (fun u ↦ exp ((-kk) * u)) _ u :=
    ((hasDerivAt_id' _).const_mul (-kk)).exp
  rw [hder.deriv]
  ring

/-- For positive Ea, Eb, La, Lb and kb, the difference T_hi − T_lo of the temperature bounds equals Ea/(kb·Lb) times (Eb/Ea − Lb/La), the ratio of the barriers minus the ratio of the logarithms. -/
theorem difference_of_temperature_bounds_factorization (Ea Eb La Lb kb : ℝ) (hEa : 0 < Ea) (hEb : 0 < Eb) (hLa : 0 < La) (hLb : 0 < Lb)
    (hkb : 0 < kb) :
    Eb / (kb * Lb) - Ea / (kb * La) = Ea / (kb * Lb) * (Eb / Ea - Lb / La) := by
  field_simp

end TemperatureWindowForRemovingNickelOxide
